import Mathlib

/-!
# Umklapp of order n in a Luttinger liquid: relaxation-rate prefactor and interband absorption

Spin-1/2 fermions on a chain with 1/nn particles per cell form a Luttinger liquid (ħ = k_B = 1) with charge velocity uu, charge Luttinger parameter Ks and energy cutoff Ws. A weak umklapp term −g∫cos(nn√8 φ)dx acts on the charge field φ, with g = ys·Ws²/uu, dimensionless coupling ys and scaling dimension d = 2·nn²·Ks. The total particle current J obeys dJ/dt = −A∫sin(nn√8 φ)dx, with A = 4·nn·uu·Ks·g. The Drude weight is D = 2·uu·Ks/π. To order g², the current relaxation rate contains the constant A²·uu/(4·Ws²·D).

At d = 1 the charge sector describes free fermions of charge e/nn with bands ±E, where E = √(uu²q² + mu²), q is the wavenumber and mu is half the gap. Absorption at zero temperature occurs at frequency ω = 2E, with squared current matrix element (e/nn)²·uu²·mu²/E². All variables in the theorems are positive.
-/

open Real

namespace UmklappOfOrderNInA

/-- The constant A²·uu/(4·Ws²·D) in the relaxation rate equals π·d·ys²·Ws², where d = 2·nn²·Ks is the scaling dimension of the umklapp term. -/
theorem relaxation_rate_prefactor_eq (nn Ks uu Ws ys : ℝ) (hnn : 0 < nn) (hKs : 0 < Ks) (huu : 0 < uu) (hWs : 0 < Ws)
    (hys : 0 < ys) :
    (4 * nn * uu * Ks * ys * Ws ^ 2 / uu) ^ 2 * uu / (4 * Ws ^ 2 * (2 * uu * Ks / π)) = π * (2 * nn ^ 2 * Ks) * ys ^ 2 * Ws ^ 2 := by
  field_simp
  ring

/-- With ω = 2E and dω/dq assumed nonzero, the golden-rule expression (π/ω)·(1/2π)·2·(uu²·mu²/E²)/(dω/dq) for the real part of the conductivity, in units of (e/nn)² and with the factor 2 counting the wavenumbers ±q, equals 2·uu·mu²/(ω²·2·uu·q). -/
theorem golden_rule_interband_expression_eq (q uu mu : ℝ) (hq : 0 < q) (huu : 0 < uu) (hmu : 0 < mu)
    (hne : deriv (fun q ↦ 2 * √(uu ^ 2 * q ^ 2 + mu ^ 2)) q ≠ 0) :
    π / (2 * √(uu ^ 2 * q ^ 2 + mu ^ 2)) / (2 * π) * 2 * uu ^ 2 * mu ^ 2 / (uu ^ 2 * q ^ 2 + mu ^ 2) / deriv (fun q ↦ 2 * √(uu ^ 2 * q ^ 2 + mu ^ 2)) q = 2 * uu * mu ^ 2 / (4 * (uu ^ 2 * q ^ 2 + mu ^ 2) * 2 * uu * q) := by
  have hder : HasDerivAt (fun q ↦ 2 * √(uu ^ 2 * q ^ 2 + mu ^ 2)) _ q :=
    (((((hasDerivAt_id' _).fun_pow 2).const_mul (uu ^ 2)).add_const (mu ^ 2)).sqrt (by positivity)).const_mul 2
  rw [hder.deriv]
  field_simp
  ring

end UmklappOfOrderNInA
